import Mathlib

/-!
# Saturation of a gallium melt fed with AsCl₃

A well-mixed gallium melt at constant temperature is fed with AsCl₃ at a constant rate. All the arsenic stays in the source, while gallium leaves as GaCl and the remaining chlorine as HCl. Solid GaAs forms as soon as the melt reaches the arsenic solubility, and the liquid then keeps that composition.

N is the initial amount of gallium in moles, f the feed of AsCl₃ in moles per second, y the fraction of the chlorine that leaves as GaCl, and t the time since the feed began. The solubility x is the atomic fraction of arsenic in the saturated liquid, and z is the mole ratio of arsenic to gallium there, so x = z/(1 + z). The saturation time, at which GaAs begins to form, is x·N/(f·(1 − x + 3y·x)).
-/

open Real

namespace SaturationOfAGalliumMeltFed

/-- The arsenic fraction f·t/(N + (1 − 3y)·f·t) of the melt before saturation has the time derivative f·N/(N + (1 − 3y)·f·t)². -/
theorem deriv_arsenic_fraction_wrt_time (y N f t : ℝ) (hy : 0 < y) (hN : 0 < N) (hf : 0 < f) (ht : 0 < t)
    (hne : N + (1 - 3 * y) * f * t ≠ 0) (hne1 : (N + (1 - 3 * y) * f * t) ^ 2 ≠ 0) :
    deriv (fun t ↦ f * t / (N + (1 - 3 * y) * f * t)) t = f * N / (N + (1 - 3 * y) * f * t) ^ 2 := by
  have hder : HasDerivAt (fun t ↦ f * t / (N + (1 - 3 * y) * f * t)) _ t :=
    ((hasDerivAt_id' _).const_mul f).fun_div (((hasDerivAt_id' _).const_mul ((1 - 3 * y) * f)).const_add N) hne
  rw [hder.deriv]
  ring

/-- With the solubility written as z/(1 + z), the saturation time in units of N/f equals z/(1 + 3y·z). -/
theorem scaled_saturation_time_from_mole_ratio (y z : ℝ) (hy : 0 < y) (hz : 0 < z) (hne : 1 - z / (1 + z) + 3 * y * (z / (1 + z)) ≠ 0) :
    z / (1 + z) / (1 - z / (1 + z) + 3 * y * (z / (1 + z))) = z / (1 + 3 * y * z) := by
  grind

/-- The derivative of the saturation time with respect to the chlorine fraction y is the saturation time multiplied by −3x/(1 − x + 3y·x). -/
theorem deriv_saturation_time_wrt_chlorine_fraction (x y N f : ℝ) (hx : 0 < x) (hy : 0 < y) (hN : 0 < N) (hf : 0 < f)
    (hne : f * (1 - x + 3 * y * x) ≠ 0) (hne1 : 1 - x + 3 * y * x ≠ 0) :
    deriv (fun y ↦ x * N / (f * (1 - x + 3 * y * x))) y = (-3) * x / (1 - x + 3 * y * x) * x * N / (f * (1 - x + 3 * y * x)) := by
  have hder : HasDerivAt (fun y ↦ x * N / (f * (1 - x + 3 * y * x))) _ y :=
    (hasDerivAt_const _ (x * N)).fun_div (((((hasDerivAt_id' _).const_mul 3).mul_const x).const_add (1 - x)).const_mul f) hne
  rw [hder.deriv]
  field_simp
  ring

/-- The derivative of the logarithm of the saturation time, taken in units of N/f, with respect to the logarithm of the solubility x equals 1/(1 − x + 3y·x). -/
theorem log_log_sensitivity_of_saturation_time_to_solubility (x y : ℝ) (hx : 0 < x) (hy : 0 < y) (hne : 1 - x + 3 * y * x ≠ 0) :
    x * deriv (fun x ↦ log (x / (1 - x + 3 * y * x))) x = 1 / (1 - x + 3 * y * x) := by
  have hder : HasDerivAt (fun x ↦ log (x / (1 - x + 3 * y * x))) _ x :=
    ((hasDerivAt_id' _).fun_div (((hasDerivAt_id' _).const_sub 1).fun_add ((hasDerivAt_id' _).const_mul (3 * y))) hne).log (by positivity)
  rw [hder.deriv]
  field_simp
  ring

/-- The saturation time and the further time N·(1 − 2x)/(f·(1 − x + 3y·x)·(1 + 3y)) for which the liquid lasts add up to N/(f·(1 + 3y)). -/
theorem saturation_time_add_remaining_liquid_time (x y N f : ℝ) (hx : 0 < x) (hy : 0 < y) (hN : 0 < N) (hf : 0 < f)
    (hne : f * (1 - x + 3 * y * x) ≠ 0) (hne1 : f * (1 - x + 3 * y * x) * (1 + 3 * y) ≠ 0) :
    x * N / (f * (1 - x + 3 * y * x)) + N * (1 - 2 * x) / (f * (1 - x + 3 * y * x) * (1 + 3 * y)) = N / (f * (1 + 3 * y)) := by
  grind

end SaturationOfAGalliumMeltFed
